import Mathlib

/-!
# Spin reduction and zero-point terms in a Heisenberg antiferromagnet

Spins of length x sit on two sublattices, up and down, and each has y nearest neighbours. Neighbours are coupled by an antiferromagnetic Heisenberg exchange J, and energies are in units of J. In the first theorem, two neighbouring spins are each reduced by one unit, and the energy is counted bond by bond.

The second theorem concerns the simple cubic lattice with lattice constant 1 in linear spin-wave theory. There g = (cos k₁ + cos k₂ + cos k₃)/3 for a wavevector with components k₁, k₂, k₃. In the harmonic ground state, a mode holds (1/√(1 − g²) − 1)/2 bosons on average on each sublattice, and the pair correlation between the sublattices is −g/(2√(1 − g²)). The latter enters the nearest-neighbour correlation with the weight g.
-/

open Real

namespace SpinReductionAndZeroPointTerms

/-- The 2(y − 1) outer bonds cost x each and the shared bond costs x² − (x − 1)². Together this gives the energy 2yx − 1. -/
theorem energy_of_two_reduced_neighbouring_spins (x y : ℝ) (hx : 0 < x) (hy : 0 < y) :
    2 * (y - 1) * x + x ^ 2 - (x - 1) ^ 2 = 2 * y * x - 1 := by
  ring

/-- For 0 < g < 1, the mean boson number of a mode and its pair correlation weighted with g add up to −(1 − √(1 − g²))/2. -/
theorem boson_number_add_weighted_pair_correlation (g : ℝ) (hg : 0 < g) (hne : √(1 - g ^ 2) ≠ 0) (hne1 : 2 * √(1 - g ^ 2) ≠ 0) :
    (1 / √(1 - g ^ 2) - 1) / 2 - g ^ 2 / (2 * √(1 - g ^ 2)) = (-(1 - √(1 - g ^ 2))) / 2 := by
  grind

end SpinReductionAndZeroPointTerms
